import Mathlib

/-!
# Lithographic flare: effective threshold and renormalised background

Flare is light scattered by a lithographic projection lens. Intensities are relative to a large clear field, and a dark line prints where the intensity lies below a fixed resist threshold. The symbol f is the scattered fraction, and dd is the local clear density, the mean flare-free intensity of the surroundings. Long-range flare that conserves light is assumed to turn a flare-free intensity I₀ into (1 − f)·I₀ + f·dd.

In the first theorem, t is the resist threshold. The line with flare has the width that the flare-free image would print at the effective threshold dd + (t − dd)/(1 − f).

In the second theorem, t is the flare-free intensity at a point. There the background f·dd is added without removing light from the image, so the clear field has intensity 1 + f. Both theorems are algebraic identities.
-/

open Real

namespace LithographicFlareEffectiveThresholdAndRenormalised

/-- For positive t, dd and f with f ≠ 1, the effective threshold dd + (t − dd)/(1 − f) equals the resist threshold t minus f·(dd − t)/(1 − f). -/
theorem effective_threshold_eq_threshold_minus_flare_shift (t dd f : ℝ) (ht : 0 < t) (hdd : 0 < dd) (hf : 0 < f) (hne : 1 - f ≠ 0) :
    dd + (t - dd) / (1 - f) = t - f * (dd - t) / (1 - f) := by
  field_simp
  ring

/-- For positive t, dd and f, adding the background f·dd to the intensity t and dividing by the clear-field intensity 1 + f gives the light-conserving flare formula with scattered fraction f/(1 + f). -/
theorem renormalised_background_eq_redistribution_with_rescaled_fraction (t dd f : ℝ) (ht : 0 < t) (hdd : 0 < dd) (hf : 0 < f) :
    (t + f * dd) / (1 + f) = (1 - f / (1 + f)) * t + f / (1 + f) * dd := by
  field_simp
  ring

end LithographicFlareEffectiveThresholdAndRenormalised
